import Mathlib

/-!
# Source and drain resistances and the extracted electron velocity of a transistor

A saturated n-channel transistor, with grounded source and no gate current, carries current J = Wd·Q·vp. Wd is the gated width; Q and vp are the mobile charge magnitude per area and mean electron velocity atop the source barrier. Assume Q = cG·Vg+cD·Vi−(cG+cD)·Vs−Q0, with gate voltage Vg, inner source and drain potentials Vs and Vi, and constants cG, cD, Q0; sh is a common potential shift. Ci = cG is the inversion capacitance per area, dl = cD/cG the drain-induced barrier lowering coefficient, Vt = Q0/cG the threshold parameter. Of the forward electron flux per width fl, a fraction rr is backscattered; both streams have mean speed uu. Ohmic source and drain resistances Rs, Rd (Rr each when equal) give Vs = J·Rs and Vi = Vd−J·Rd, with drain terminal voltage Vd. Us is the terminal overdrive, xs its fraction lost in the resistances.
-/

open Real

namespace SourceAndDrainResistancesAndThe

/-- With the gate and both inner potentials shifted by sh, the linear charge equals cG·[Vg − Vs − Q0/cG + (cD/cG)·(Vi − Vs)], which does not contain the shift. -/
theorem charge_depends_only_on_potential_differences (Vg cG cD Q0 Vs Vi sh : ℝ) (hVg : 0 < Vg) (hcG : 0 < cG) (hcD : 0 < cD) (hQ0 : 0 < Q0)
    (hVs : 0 < Vs) (hVi : 0 < Vi) (hsh : 0 < sh) :
    cG * (Vg + sh) + cD * (Vi + sh) - (cG + cD) * (Vs + sh) - Q0 = cG * (Vg - Vs - Q0 / cG + cD / cG * (Vi - Vs)) := by
  field_simp
  ring

/-- The net flux divided by the summed densities of the forward and backscattered streams equals uu·(1 − rr)/(1 + rr). -/
theorem mean_velocity_from_backscattered_fraction (uu fl rr : ℝ) (huu : 0 < uu) (hfl : 0 < fl) (hrr : 0 < rr) :
    fl * (1 - rr) / (fl / uu + rr * fl / uu) = uu * (1 - rr) / (1 + rr) := by
  field_simp

/-- For the mean velocity v = uu·(1 − rr)/(1 + rr), the ratio (uu − v)/(uu + v) equals the backscattered fraction rr. -/
theorem backscattered_fraction_from_mean_velocity (uu rr : ℝ) (huu : 0 < uu) (hrr : 0 < rr) (hne : uu + uu * (1 - rr) / (1 + rr) ≠ 0) :
    (uu - uu * (1 - rr) / (1 + rr)) / (uu + uu * (1 - rr) / (1 + rr)) = rr := by
  field_simp
  ring

/-- The overdrive acting on the channel equals the terminal overdrive Us = Vg − Vt + dl·Vd minus J·[Rs + dl·(Rs + Rd)]. -/
theorem inner_overdrive_with_source_and_drain_resistances (Vg Vd Vt dl Rs Rd J Us : ℝ) (hVg : 0 < Vg) (hVd : 0 < Vd) (hVt : 0 < Vt) (hdl : 0 < dl)
    (hRs : 0 < Rs) (hRd : 0 < Rd) (hJ : 0 < J) (eUs : Us = Vg - Vt + dl * Vd) :
    Vg - J * Rs - Vt + dl * (Vd - J * Rd - J * Rs) = Us - J * (Rs + dl * (Rs + Rd)) := by
  subst eUs
  ring

/-- With the same resistance Rr on each side, the overdrive acting on the channel equals Us − J·Rr·(1 + 2·dl). -/
theorem inner_overdrive_with_equal_resistances (Vg Vd Vt dl Rr J Us : ℝ) (hVg : 0 < Vg) (hVd : 0 < Vd) (hVt : 0 < Vt) (hdl : 0 < dl)
    (hRr : 0 < Rr) (hJ : 0 < J) (eUs : Us = Vg - Vt + dl * Vd) :
    Vg - J * Rr - Vt + dl * (Vd - J * Rr - J * Rr) = Us - J * Rr * (1 + 2 * dl) := by
  subst eUs
  ring

/-- For the velocity vp extracted from the current and the terminal voltages, the logarithmic derivative with respect to the resistance per side Rr is xs/(1 − xs), where xs = J·Rr·(1 + 2·dl)/Us. The current and all other inputs are held fixed. -/
theorem velocity_sensitivity_to_resistance (Wd Ci Vg Vd Vt dl Rr J vp Us xs : ℝ) (hWd : 0 < Wd) (hCi : 0 < Ci) (hVg : 0 < Vg)
    (hVd : 0 < Vd) (hVt : 0 < Vt) (hdl : 0 < dl) (hRr : 0 < Rr) (hJ : 0 < J)
    (hne : Wd * Ci * (Vg - J * Rr - Vt + dl * (Vd - 2 * J * Rr)) ≠ 0) (hne1 : Us ≠ 0)
    (hne2 : vp ≠ 0) (hne3 : 1 - xs ≠ 0)
    (evp : vp = J / (Wd * Ci * (Vg - J * Rr - Vt + dl * (Vd - 2 * J * Rr))))
    (eUs : Us = Vg - Vt + dl * Vd) (exs : xs = J * Rr * (1 + 2 * dl) / Us) :
    Rr * deriv (fun Rr ↦ J / (Wd * Ci * (Vg - J * Rr - Vt + dl * (Vd - 2 * J * Rr)))) Rr / vp = xs / (1 - xs) := by
  subst exs eUs evp
  have hder : HasDerivAt (fun Rr ↦ J / (Wd * Ci * (Vg - J * Rr - Vt + dl * (Vd - 2 * J * Rr)))) _ Rr :=
    (hasDerivAt_const _ J).fun_div ((((((hasDerivAt_id' _).const_mul J).const_sub Vg).sub_const Vt).fun_add ((((hasDerivAt_id' _).const_mul (2 * J)).const_sub Vd).const_mul dl)).const_mul (Wd * Ci)) hne
  rw [hder.deriv]
  field_simp
  ring

/-- At fixed terminal voltages and device parameters, the logarithmic derivative of the extracted velocity with respect to the current J is 1/(1 − xs). -/
theorem velocity_sensitivity_to_current (Wd Ci Vg Vd Vt dl Rr J vp Us xs : ℝ) (hWd : 0 < Wd) (hCi : 0 < Ci) (hVg : 0 < Vg)
    (hVd : 0 < Vd) (hVt : 0 < Vt) (hdl : 0 < dl) (hRr : 0 < Rr) (hJ : 0 < J)
    (hne : Wd * Ci * (Vg - J * Rr - Vt + dl * (Vd - 2 * J * Rr)) ≠ 0) (hne1 : Us ≠ 0)
    (hne2 : vp ≠ 0) (hne3 : 1 - xs ≠ 0)
    (evp : vp = J / (Wd * Ci * (Vg - J * Rr - Vt + dl * (Vd - 2 * J * Rr))))
    (eUs : Us = Vg - Vt + dl * Vd) (exs : xs = J * Rr * (1 + 2 * dl) / Us) :
    J * deriv (fun J ↦ J / (Wd * Ci * (Vg - J * Rr - Vt + dl * (Vd - 2 * J * Rr)))) J / vp = 1 / (1 - xs) := by
  subst exs eUs evp
  have hder : HasDerivAt (fun J ↦ J / (Wd * Ci * (Vg - J * Rr - Vt + dl * (Vd - 2 * J * Rr)))) _ J :=
    (hasDerivAt_id' _).fun_div ((((((hasDerivAt_id' _).mul_const Rr).const_sub Vg).sub_const Vt).fun_add (((((hasDerivAt_id' _).const_mul 2).mul_const Rr).const_sub Vd).const_mul dl)).const_mul (Wd * Ci)) hne
  rw [hder.deriv]
  field_simp
  ring

/-- With the current and all other inputs fixed, the logarithmic derivative of the extracted velocity with respect to the inversion capacitance Ci is −1. -/
theorem velocity_sensitivity_to_capacitance (Wd Ci Vg Vd Vt dl Rr J vp : ℝ) (hWd : 0 < Wd) (hCi : 0 < Ci) (hVg : 0 < Vg)
    (hVd : 0 < Vd) (hVt : 0 < Vt) (hdl : 0 < dl) (hRr : 0 < Rr) (hJ : 0 < J)
    (hne : Wd * Ci * (Vg - J * Rr - Vt + dl * (Vd - 2 * J * Rr)) ≠ 0) (hne1 : vp ≠ 0)
    (evp : vp = J / (Wd * Ci * (Vg - J * Rr - Vt + dl * (Vd - 2 * J * Rr)))) :
    Ci * deriv (fun Ci ↦ J / (Wd * Ci * (Vg - J * Rr - Vt + dl * (Vd - 2 * J * Rr)))) Ci / vp = -1 := by
  subst evp
  have hder : HasDerivAt (fun Ci ↦ J / (Wd * Ci * (Vg - J * Rr - Vt + dl * (Vd - 2 * J * Rr)))) _ Ci :=
    (hasDerivAt_const _ J).fun_div (((hasDerivAt_id' _).const_mul Wd).mul_const (Vg - J * Rr - Vt + dl * (Vd - 2 * J * Rr))) hne
  rw [hder.deriv]
  grind

/-- With the current and all other inputs fixed, the derivative of the extracted velocity with respect to the threshold parameter Vt, divided by that velocity, is 1/[(1 − xs)·Us]. -/
theorem velocity_sensitivity_to_threshold (Wd Ci Vg Vd Vt dl Rr J Us vp xs : ℝ) (hWd : 0 < Wd) (hCi : 0 < Ci) (hVg : 0 < Vg)
    (hVd : 0 < Vd) (hVt : 0 < Vt) (hdl : 0 < dl) (hRr : 0 < Rr) (hJ : 0 < J)
    (hne : Wd * Ci * (Vg - J * Rr - Vt + dl * (Vd - 2 * J * Rr)) ≠ 0) (hne1 : Us ≠ 0)
    (hne2 : vp ≠ 0) (hne3 : (1 - xs) * Us ≠ 0) (eUs : Us = Vg - Vt + dl * Vd)
    (evp : vp = J / (Wd * Ci * (Vg - J * Rr - Vt + dl * (Vd - 2 * J * Rr))))
    (exs : xs = J * Rr * (1 + 2 * dl) / Us) :
    deriv (fun Vt ↦ J / (Wd * Ci * (Vg - J * Rr - Vt + dl * (Vd - 2 * J * Rr)))) Vt / vp = 1 / ((1 - xs) * Us) := by
  subst exs evp eUs
  have hder : HasDerivAt (fun Vt ↦ J / (Wd * Ci * (Vg - J * Rr - Vt + dl * (Vd - 2 * J * Rr)))) _ Vt :=
    (hasDerivAt_const _ J).fun_div ((((hasDerivAt_id' _).const_sub (Vg - J * Rr)).add_const (dl * (Vd - 2 * J * Rr))).const_mul (Wd * Ci)) hne
  rw [hder.deriv]
  field_simp
  ring

/-- With the current and all other inputs fixed, the derivative of the extracted velocity with respect to the barrier lowering coefficient dl, divided by that velocity, is −(Vd − 2·J·Rr)/[(1 − xs)·Us]. -/
theorem velocity_sensitivity_to_barrier_lowering (Wd Ci Vg Vd Vt dl Rr J Us vp xs : ℝ) (hWd : 0 < Wd) (hCi : 0 < Ci) (hVg : 0 < Vg)
    (hVd : 0 < Vd) (hVt : 0 < Vt) (hdl : 0 < dl) (hRr : 0 < Rr) (hJ : 0 < J)
    (hne : Wd * Ci * (Vg - J * Rr - Vt + dl * (Vd - 2 * J * Rr)) ≠ 0) (hne1 : Us ≠ 0)
    (hne2 : vp ≠ 0) (hne3 : (1 - xs) * Us ≠ 0) (eUs : Us = Vg - Vt + dl * Vd)
    (evp : vp = J / (Wd * Ci * (Vg - J * Rr - Vt + dl * (Vd - 2 * J * Rr))))
    (exs : xs = J * Rr * (1 + 2 * dl) / Us) :
    deriv (fun dl ↦ J / (Wd * Ci * (Vg - J * Rr - Vt + dl * (Vd - 2 * J * Rr)))) dl / vp = (-(Vd - 2 * J * Rr)) / ((1 - xs) * Us) := by
  subst exs evp eUs
  have hder : HasDerivAt (fun dl ↦ J / (Wd * Ci * (Vg - J * Rr - Vt + dl * (Vd - 2 * J * Rr)))) _ dl :=
    (hasDerivAt_const _ J).fun_div ((((hasDerivAt_id' _).mul_const (Vd - 2 * J * Rr)).const_add (Vg - J * Rr - Vt)).const_mul (Wd * Ci)) hne
  rw [hder.deriv]
  field_simp
  ring

end SourceAndDrainResistancesAndThe
